import Mathlib

/-!
# Gas trapped in a liquid-sealed blind via

Liquid seals a blind cylindrical via of radius r and depth l containing gas at absolute pressure q; the outside pressure is then p. Premises: isothermal ideal gas of fixed amount, flat initial seal, smooth wall, no gravity, no vapour unless stated. g is the surface tension, ct the cosine of the contact angle θ, x the gas volume divided by πr². The equilibrium gas fraction x/l is F1 = q/b, where b = p + 2·g·ct/r; G1 is this fraction without evacuation (q = p). K1 = 2·g·ct/(r·p) is capillary pressure over outside pressure, and w = q/p. In the two approximation ratios k means K1; in the wetting theorem k = 2g/(r·p) and d = π/2 − θ. With saturated vapour of partial pressure s, the fraction is (q−s)/(b−s).
-/

open Real

namespace GasTrappedInALiquidSealed

/-- The free energy of gas compression, work of the outside pressure and wall wetting has zero derivative with respect to x at x = q·l/(p + 2·g·ct/r). -/
theorem free_energy_stationary_at_pocket_length (r l g ct q p : ℝ) (hr : 0 < r) (hl : 0 < l) (hg : 0 < g) (hct : 0 < ct) (hq : 0 < q)
    (hp : 0 < p) :
    deriv (fun x ↦ (-q) * π * r ^ 2 * l * log (x / l) - p * π * r ^ 2 * (l - x) - 2 * π * r * g * ct * (l - x)) (q * l / (p + 2 * g * ct / r)) = 0 := by
  have hder : HasDerivAt (fun x ↦ (-q) * π * r ^ 2 * l * log (x / l) - p * π * r ^ 2 * (l - x) - 2 * π * r * g * ct * (l - x)) _ (q * l / (p + 2 * g * ct / r)) :=
    (((((hasDerivAt_id' _).div_const l).log (by positivity)).const_mul ((-q) * π * r ^ 2 * l)).fun_sub (((hasDerivAt_id' _).const_sub l).const_mul (p * π * r ^ 2))).fun_sub (((hasDerivAt_id' _).const_sub l).const_mul (2 * π * r * g * ct))
  rw [hder.deriv]
  field_simp
  ring

/-- The ratio of the small-k form 1 − k to the full reduced gas fraction 1/(1 + k) is 1 − k². -/
theorem small_capillary_approximation_ratio (k : ℝ) (hk : 0 < k) :
    (1 - k) * (1 + k) = 1 - k ^ 2 := by
  ring

/-- The ratio of the large-k form (1/k)(1 − 1/k) to the full reduced gas fraction 1/(1 + k) is 1 − 1/k². -/
theorem large_capillary_approximation_ratio (k : ℝ) (hk : 0 < k) :
    1 / k * (1 - 1 / k) * (1 + k) = 1 - 1 / k ^ 2 := by
  field_simp
  ring

/-- The local exponent of the gas fraction in the radius, ∂ln F1/∂ln r, is K1/(1 + K1). -/
theorem gas_fraction_exponent_in_radius (r g ct q p F1 K1 : ℝ) (hr : 0 < r) (hg : 0 < g) (hct : 0 < ct) (hq : 0 < q) (hp : 0 < p)
    (eF1 : F1 = q / (p + 2 * g * ct / r)) (eK1 : K1 = 2 * g * ct / (r * p)) :
    r * deriv (fun r ↦ q / (p + 2 * g * ct / r)) r / F1 = K1 / (1 + K1) := by
  subst eK1 eF1
  have hder : HasDerivAt (fun r ↦ q / (p + 2 * g * ct / r)) _ r :=
    (hasDerivAt_const _ q).fun_div (((hasDerivAt_const _ (2 * g * ct)).fun_div (hasDerivAt_id' _) (by positivity)).const_add p) (by positivity)
  rw [hder.deriv]
  field_simp
  ring

/-- At fixed sealing pressure q, the local exponent of the gas fraction in the outside pressure, ∂ln F1/∂ln p, is −1/(1 + K1). -/
theorem gas_fraction_exponent_in_outside_pressure (r g ct q p F1 K1 : ℝ) (hr : 0 < r) (hg : 0 < g) (hct : 0 < ct) (hq : 0 < q) (hp : 0 < p)
    (eF1 : F1 = q / (p + 2 * g * ct / r)) (eK1 : K1 = 2 * g * ct / (r * p)) :
    p * deriv (fun p ↦ q / (p + 2 * g * ct / r)) p / F1 = (-1) / (1 + K1) := by
  subst eK1 eF1
  have hder : HasDerivAt (fun p ↦ q / (p + 2 * g * ct / r)) _ p :=
    (hasDerivAt_const _ q).fun_div ((hasDerivAt_id' _).add_const (2 * g * ct / r)) (by positivity)
  rw [hder.deriv]
  field_simp
  ring

/-- Without evacuation, where the sealing pressure equals p and varies with it, the local exponent ∂ln G1/∂ln p is +K1/(1 + K1). -/
theorem unevacuated_fraction_exponent_in_ambient_pressure (r g ct p G1 K1 : ℝ) (hr : 0 < r) (hg : 0 < g) (hct : 0 < ct) (hp : 0 < p)
    (eG1 : G1 = p / (p + 2 * g * ct / r)) (eK1 : K1 = 2 * g * ct / (r * p)) :
    p * deriv (fun p ↦ p / (p + 2 * g * ct / r)) p / G1 = K1 / (1 + K1) := by
  subst eK1 eG1
  have hder : HasDerivAt (fun p ↦ p / (p + 2 * g * ct / r)) _ p :=
    (hasDerivAt_id' _).fun_div ((hasDerivAt_id' _).add_const (2 * g * ct / r)) (by positivity)
  rw [hder.deriv]
  field_simp
  ring

/-- The gas fraction w/(1 + k·sin d) has derivative −w·k with respect to d at d = 0, that is, at a contact angle of π/2. -/
theorem wetting_slope_at_right_contact_angle (k w : ℝ) (hk : 0 < k) (hw : 0 < w) (hne : 1 + k * sin 0 ≠ 0) :
    deriv (fun d ↦ w / (1 + k * sin d)) 0 = (-w) * k := by
  have hder : HasDerivAt (fun d ↦ w / (1 + k * sin d)) _ 0 :=
    (hasDerivAt_const _ w).fun_div (((hasDerivAt_id' _).sin.const_mul k).const_add 1) (by positivity)
  rw [hder.deriv]
  norm_num

/-- At fixed q and b, the gas fraction with saturated vapour, (q − s)/(b − s), has derivative −(1 − q/b)/b with respect to the vapour pressure s at s = 0. -/
theorem gas_fraction_slope_at_zero_vapour_pressure (q b : ℝ) (hq : 0 < q) (hb : 0 < b) (hne : b - 0 ≠ 0) :
    deriv (fun s ↦ (q - s) / (b - s)) 0 = (-(1 - q / b)) / b := by
  have hder : HasDerivAt (fun s ↦ (q - s) / (b - s)) _ 0 :=
    ((hasDerivAt_id' _).const_sub q).fun_div ((hasDerivAt_id' _).const_sub b) (by positivity)
  rw [hder.deriv]
  field_simp
  ring

end GasTrappedInALiquidSealed
